import Mathlib

/-!
# Droplet mixing and outlet concentration in a stirred vessel

A reactant is consumed in emulsion droplets in a steady, isothermal stirred vessel. Concentrations are divided by the feed value.

In a half-order reaction, the square root of a droplet's concentration falls linearly with time, reaching zero at time T. Two droplet classes with volume fractions p and 1 − p have different residence times; a and b are the square roots of their outlet concentrations if they never merge. Further, q = p·a + (1 − p)·b, v = p(1 − p)(a − b)², and y is the time left in the vessel when the classes merge, divided by T.

The last theorem concerns a first-order reaction with rate constant k at maximum mixedness: fluid elements mix as soon as they have the same time left in the vessel. Here z is this time divided by τ, half the mean residence time; the residence-time density is z·e^(−z), and a = kτ.
-/

open Real

namespace DropletMixingAndOutletConcentrationIn

/-- The mean outlet concentration of two droplet classes that never merge, p·a² + (1 − p)·b², equals the square of the mean of a and b plus their variance p(1 − p)(a − b)². -/
theorem segregated_outlet_eq_mean_sq_add_variance (a b p : ℝ) (ha : 0 < a) (hb : 0 < b) (hp : 0 < p) :
    p * a ^ 2 + (1 - p) * b ^ 2 = (p * a + (1 - p) * b) ^ 2 + p * (1 - p) * (a - b) ^ 2 := by
  ring

/-- The square root of the outlet concentration after merging, √((q + y)² + v) − y, has the derivative (q + y)/√((q + y)² + v) − 1 with respect to y. -/
theorem deriv_sqrt_outlet_wrt_time_left_at_merging (q v y : ℝ) (hq : 0 < q) (hv : 0 < v) (hy : 0 < y) :
    deriv (fun y ↦ √((q + y) ^ 2 + v) - y) y = (q + y) / √((q + y) ^ 2 + v) - 1 := by
  have hder : HasDerivAt (fun y ↦ √((q + y) ^ 2 + v) - y) _ y :=
    (((((hasDerivAt_id' _).const_add q).fun_pow 2).add_const v).sqrt (by positivity)).fun_sub (hasDerivAt_id' _)
  rw [hder.deriv]
  ring

/-- The concentration profile (z/(1 + a) + 1/(1 + a)²)/(1 + z) satisfies the maximum-mixedness balance dc/dz = a·c + (c − 1)·z/(1 + z) of a first-order reaction. -/
theorem first_order_profile_satisfies_max_mixedness_balance (a z : ℝ) (ha : 0 < a) (hz : 0 < z) :
    deriv (fun z ↦ (z / (1 + a) + 1 / (1 + a) ^ 2) / (1 + z)) z = a * (z / (1 + a) + 1 / (1 + a) ^ 2) / (1 + z) + ((z / (1 + a) + 1 / (1 + a) ^ 2) / (1 + z) - 1) * z / (1 + z) := by
  have hder : HasDerivAt (fun z ↦ (z / (1 + a) + 1 / (1 + a) ^ 2) / (1 + z)) _ z :=
    (((hasDerivAt_id' _).div_const (1 + a)).add_const (1 / (1 + a) ^ 2)).fun_div ((hasDerivAt_id' _).const_add 1) (by positivity)
  rw [hder.deriv]
  field_simp
  ring

end DropletMixingAndOutletConcentrationIn
